import Mathlib

/-!
# Natural populations of two dipole-coupled CO stretches

Two CO stretches on a surface are modelled as dipole-coupled harmonic oscillators. In mass-weighted coordinates x₁, x₂, with momenta P₁, P₂, the ground state is ψ ∝ exp(−xᵀΩx/2ħ), where Ω is the positive definite square root of the mass-weighted force-constant matrix.

The following are taken as premises. The uncertainty product ν = √(⟨x₁²⟩⟨P₁²⟩)/ħ of one stretch obeys ν² = 1/(4(1 − ρ²)), where ρ = Ω₁₂/√(Ω₁₁Ω₂₂). Writing ρ = −2t/(1 + t²) with |t| < 1, Mehler's formula gives the natural populations (Schmidt weights) pₙ = (1 − ξ)ξⁿ, with population ratio ξ = p₁/p₀ = t².

The theorems are algebraic steps relating ν and ξ. In the first, z is |t| = √ξ, so that 2z/(1 + z²) is |ρ|. In the second and third, z is ξ itself. Each assumes z > 0 and the stated nonzero denominators.
-/

open Real

namespace NaturalPopulationsOfTwoDipoleCoupled

/-- With |ρ| = 2z/(1 + z²), where z = |t|, the squared uncertainty product 1/(4(1 − ρ²)) equals the square of (1 + z²)/(2(1 − z²)). -/
theorem uncertainty_product_sq_in_mehler_parameter (z : ℝ) (hz : 0 < z) (hne : 4 * (1 - (2 * z / (1 + z ^ 2)) ^ 2) ≠ 0)
    (hne1 : 2 * (1 - z ^ 2) ≠ 0) :
    1 / (4 * (1 - (2 * z / (1 + z ^ 2)) ^ 2)) = ((1 + z ^ 2) / (2 * (1 - z ^ 2))) ^ 2 := by
  field_simp
  ring

/-- For the uncertainty product ν = (1 + z)/(2(1 − z)), where z is the population ratio ξ, the quotient (ν − 1/2)/(ν + 1/2) equals z. -/
theorem population_ratio_from_uncertainty_product (z : ℝ) (hz : 0 < z) (hne : (1 + z) / (2 * (1 - z)) + 1 / 2 ≠ 0) (hne1 : 2 * (1 - z) ≠ 0) :
    ((1 + z) / (2 * (1 - z)) - 1 / 2) / ((1 + z) / (2 * (1 - z)) + 1 / 2) = z := by
  grind

/-- For the uncertainty product ν = (1 + z)/(2(1 − z)), where z is the population ratio ξ, the difference ν² − 1/4 equals z/(1 − z)². -/
theorem uncertainty_product_sq_sub_quarter_in_population_ratio (z : ℝ) (hz : 0 < z) (hne : 2 * (1 - z) ≠ 0) (hne1 : (1 - z) ^ 2 ≠ 0) :
    ((1 + z) / (2 * (1 - z))) ^ 2 - 1 / 4 = z / (1 - z) ^ 2 := by
  grind

end NaturalPopulationsOfTwoDipoleCoupled
